import Mathlib

/-!
# A single geminal coefficient in F12 theory for four quantum dots

Four electrons occupy four quantum dots round a rectangle, one level each, with alternating hopping elements −J and −Jp and on-dot repulsion U; J, Jp and U are positive. The two lowest orbitals are doubly occupied, the third is virtual and the fourth is complementary. The F12 correlation factor is 1 for electrons on the same dot and 0 otherwise. The second-order Hylleraas functional is taken as given:

L = 4J t₁² + 4(J − Jp) t₂² + (U/2)(t₁ + t₂) + [(J + Jp) c₁² + J c₂² + 4J c₁₂²]/4 + (U/8)(c₁ + c₂ + 4c₁₂).

Here t₁, t₂ are conventional double-excitation amplitudes and c₁, c₂, c₁₂ are geminal coefficients. Lone is L with t₁ = t₂ = 0 and all geminal coefficients equal to cs. EgemS = −(U²/64)[5/J + 1/(J + Jp)], also given, is the geminal energy with three independently optimised coefficients.
-/

open Real

namespace ASingleGeminalCoefficientInF

/-- With one common geminal coefficient cs, the geminal part of the Hylleraas functional equals (6J + Jp) cs²/4 + 3U cs/4. -/
theorem single_coefficient_geminal_functional (cs J Jp U Lone : ℝ) (hJ : 0 < J) (hJp : 0 < Jp) (hU : 0 < U)
    (eLone : Lone = 4 * J * 0 ^ 2 + 4 * (J - Jp) * 0 ^ 2 + U / 2 * (0 + 0) + ((J + Jp) * cs ^ 2 + J * cs ^ 2 + 4 * J * cs ^ 2) / 4 + U / 8 * (cs + cs + 4 * cs)) :
    Lone = (6 * J + Jp) * cs ^ 2 / 4 + 3 * U * cs / 4 := by
  subst eLone
  ring

/-- With one common geminal coefficient cs, the geminal part of the Hylleraas functional equals −9U²/[16(6J + Jp)] plus (6J + Jp)/4 times the square of cs + 3U/[2(6J + Jp)]. -/
theorem single_coefficient_geminal_functional_completed_square (cs J Jp U Lone : ℝ) (hJ : 0 < J) (hJp : 0 < Jp) (hU : 0 < U)
    (eLone : Lone = 4 * J * 0 ^ 2 + 4 * (J - Jp) * 0 ^ 2 + U / 2 * (0 + 0) + ((J + Jp) * cs ^ 2 + J * cs ^ 2 + 4 * J * cs ^ 2) / 4 + U / 8 * (cs + cs + 4 * cs)) :
    Lone = (-9) * U ^ 2 / (16 * (6 * J + Jp)) + (6 * J + Jp) * (cs + 3 * U / (2 * (6 * J + Jp))) ^ 2 / 4 := by
  subst eLone
  field_simp
  ring

/-- The single-coefficient geminal energy −9U²/[16(6J + Jp)] exceeds the three-coefficient geminal energy EgemS by 5U² Jp²/[64J(J + Jp)(6J + Jp)]. -/
theorem single_minus_three_coefficient_geminal_energy (J Jp U EgemS : ℝ) (hJ : 0 < J) (hJp : 0 < Jp) (hU : 0 < U)
    (eEgemS : EgemS = (-(U ^ 2 / 64)) * (5 / J + 1 / (J + Jp))) :
    (-9) * U ^ 2 / (16 * (6 * J + Jp)) - EgemS = 5 * U ^ 2 * Jp ^ 2 / (64 * J * (J + Jp) * (6 * J + Jp)) := by
  subst eEgemS
  field_simp
  ring

end ASingleGeminalCoefficientInF
